import Mathlib

/-!
# Capacitance of a metal–semiconductor junction with a deep donor

A metal contact lies on a uniform n-type semiconductor of permittivity ep, depleted of free carriers from the contact to the depth w. Shallow donors (density nd) are all ionised. Deep donors (density nt) are ionised, with charge +q each, only from the contact to the depth xt, where their level crosses the Fermi level; q is the elementary charge. The distance from this crossing to the depletion edge is l, so xt = w − l in the steady state, and l does not depend on bias.

The semiconductor charge per area is q(nd·w + nt·xt), and the total band bending in volts, Vs, is q(nd·w² + nt·xt²)/(2ep). The differential capacitance per area is the derivative of the charge with respect to w divided by that of the band bending. The energy ds is the Fermi level minus the deep level in the neutral bulk.
-/

open Real

namespace CapacitanceOfAMetalSemiconductorJunction

/-- If the crossing depth moves along with the depletion edge at the constant distance l, the differential capacitance per area is ep(nd + nt)/(nd·w + nt(w − l)). -/
theorem low_frequency_capacitance_of_following_deep_donors (w l nd nt ep q : ℝ) (hw : 0 < w) (hl : 0 < l) (hnd : 0 < nd) (hnt : 0 < nt)
    (hep : 0 < ep) (hq : 0 < q)
    (hne : deriv (fun w ↦ q * (nd * w ^ 2 + nt * (w - l) ^ 2) / (2 * ep)) w ≠ 0)
    (hne1 : nd * w + nt * (w - l) ≠ 0) :
    deriv (fun w ↦ q * (nd * w + nt * (w - l))) w / deriv (fun w ↦ q * (nd * w ^ 2 + nt * (w - l) ^ 2) / (2 * ep)) w = ep * (nd + nt) / (nd * w + nt * (w - l)) := by
  have hder1 : HasDerivAt (fun w ↦ q * (nd * w + nt * (w - l))) _ w :=
    (((hasDerivAt_id' _).const_mul nd).fun_add (((hasDerivAt_id' _).sub_const l).const_mul nt)).const_mul q
  have hder2 : HasDerivAt (fun w ↦ q * (nd * w ^ 2 + nt * (w - l) ^ 2) / (2 * ep)) _ w :=
    (((((hasDerivAt_id' _).fun_pow 2).const_mul nd).fun_add ((((hasDerivAt_id' _).sub_const l).fun_pow 2).const_mul nt)).const_mul q).div_const (2 * ep)
  rw [hder1.deriv, hder2.deriv]
  grind

/-- If the charge of the deep donors stays fixed while the depletion edge moves, the differential capacitance per area is ep/w. -/
theorem high_frequency_capacitance_of_frozen_deep_donors (w xt nd nt ep q : ℝ) (hw : 0 < w) (hxt : 0 < xt) (hnd : 0 < nd) (hnt : 0 < nt)
    (hep : 0 < ep) (hq : 0 < q)
    (hne : deriv (fun w ↦ q * (nd * w ^ 2 + nt * xt ^ 2) / (2 * ep)) w ≠ 0) :
    deriv (fun w ↦ q * (nd * w + nt * xt)) w / deriv (fun w ↦ q * (nd * w ^ 2 + nt * xt ^ 2) / (2 * ep)) w = ep / w := by
  have hder1 : HasDerivAt (fun w ↦ q * (nd * w + nt * xt)) _ w :=
    (((hasDerivAt_id' _).const_mul nd).add_const (nt * xt)).const_mul q
  have hder2 : HasDerivAt (fun w ↦ q * (nd * w ^ 2 + nt * xt ^ 2) / (2 * ep)) _ w :=
    (((((hasDerivAt_id' _).fun_pow 2).const_mul nd).add_const (nt * xt ^ 2)).const_mul q).div_const (2 * ep)
  rw [hder1.deriv, hder2.deriv]
  field_simp
  ring

/-- The inverse square of the low-frequency capacitance is a linear function of the band bending Vs, with slope 2/(q·ep(nd + nt)) and its zero at Vs = nt·ds/(q(nd + nt)). -/
theorem inverse_square_low_frequency_capacitance_linear_in_band_bending (w l nd nt ep q Vs ds : ℝ) (hw : 0 < w) (hl : 0 < l) (hnd : 0 < nd) (hnt : 0 < nt)
    (hep : 0 < ep) (hq : 0 < q) (eVs : Vs = q * (nd * w ^ 2 + nt * (w - l) ^ 2) / (2 * ep))
    (eds : ds = q ^ 2 * nd * l ^ 2 / (2 * ep)) :
    2 / (q * ep * (nd + nt)) * (Vs - nt * ds / (q * (nd + nt))) = ((nd * w + nt * (w - l)) / (ep * (nd + nt))) ^ 2 := by
  subst eds eVs
  field_simp
  ring

end CapacitanceOfAMetalSemiconductorJunction
